import Mathlib

/-!
# Decay of ozone pressure in a purged chamber, with and without a steady ozone source

In a two-step etch cycle for TiN, ozone oxidizes the surface and HF removes the oxide. A purge between the doses lowers the ozone partial pressure a. The chamber is well mixed, has volume V and uniform temperature, and is pumped at a constant volumetric rate S. Loss of ozone by reaction is neglected.

In the theorems, t is the time since the end of the ozone dose, pA is the ozone partial pressure at t = 0, and tau = V/S is the residence time. With no ozone source, the gas balance is da/dt = −a/tau. If a leaking valve sustains an ozone partial pressure q after a long purge, the balance is da/dt = −(a − q)/tau. The theorems verify that exponential pressure curves satisfy these balances, for positive pA, tau, t and q.
-/

open Real

namespace DecayOfOzonePressureInA

/-- The ozone pressure a(t) = pA·exp(−t/tau) has time derivative −a(t)/tau, so it satisfies the gas balance without an ozone source. -/
theorem exponential_ozone_decay_satisfies_purge_balance (pA tau t : ℝ) (hpA : 0 < pA) (htau : 0 < tau) (ht : 0 < t) :
    deriv (fun t ↦ pA * exp ((-t) / tau)) t = (-pA) * exp ((-t) / tau) / tau := by
  have hder : HasDerivAt (fun t ↦ pA * exp ((-t) / tau)) _ t :=
    ((hasDerivAt_id' _).fun_neg.div_const tau).exp.const_mul pA
  rw [hder.deriv]
  ring

/-- The ozone pressure a(t) = q + (pA − q)·exp(−t/tau) has time derivative −(a(t) − q)/tau, so it satisfies the gas balance with a steady ozone source. -/
theorem ozone_relaxation_satisfies_balance_with_steady_source (pA tau t q : ℝ) (hpA : 0 < pA) (htau : 0 < tau) (ht : 0 < t) (hq : 0 < q) :
    deriv (fun t ↦ q + (pA - q) * exp ((-t) / tau)) t = (-(q + (pA - q) * exp ((-t) / tau) - q)) / tau := by
  have hder : HasDerivAt (fun t ↦ q + (pA - q) * exp ((-t) / tau)) _ t :=
    (((hasDerivAt_id' _).fun_neg.div_const tau).exp.const_mul (pA - q)).const_add q
  rw [hder.deriv]
  ring

end DecayOfOzonePressureInA
